import Mathlib

/-!
# Adatom density and flux at the edge of a mask stripe

A surface carries long parallel mask stripes of full width w, separated by perfectly absorbing openings. Atoms arrive at a uniform rate f per unit area. On the mask, adatoms migrate with surface diffusivity D and desorb after a mean lifetime tau. The diffusion length is L = √(D·tau), so the coefficient −L²/tau equals −D. The coordinate x runs across one stripe, with the centre at x = 0 and the edges at x = ±w/2.

In the steady state the adatom density n obeys D·d²n/dx² − n/tau + f = 0 and vanishes at both edges. The theorems take as given the resulting profile

n(x) = f·tau·(1 − cosh(x/L)/cosh(w/(2L))),

where f·tau is the density on a mask without openings. In the theorems, deriv is the derivative with respect to x, and L, w, f and tau are positive.
-/

open Real

namespace AdatomDensityAndFluxAtThe

/-- At the edge x = w/2, the density profile lies below f·tau by the full amount f·tau, that is, n(w/2) = 0. -/
theorem adatom_density_vanishes_at_edge (L w f tau : ℝ) (hL : 0 < L) (hw : 0 < w) (hf : 0 < f) (htau : 0 < tau) :
    f * tau - f * tau * (1 - cosh (w / 2 / L) / cosh (w / (2 * L))) = f * tau := by
  field_simp
  ring

/-- For the profile n(x), the diffusive flux −D·dn/dx at the edge x = w/2, with D = L²/tau, equals f·L·tanh(w/(2L)). This is the number of adatoms crossing that edge per unit time and unit stripe length. -/
theorem diffusive_flux_at_edge_eq_tanh (L w f tau : ℝ) (hL : 0 < L) (hw : 0 < w) (hf : 0 < f) (htau : 0 < tau) :
    (-L ^ 2) / tau * deriv (fun x ↦ f * tau * (1 - cosh (x / L) / cosh (w / (2 * L)))) (w / 2) = f * L * tanh (w / (2 * L)) := by
  have hder : HasDerivAt (fun x ↦ f * tau * (1 - cosh (x / L) / cosh (w / (2 * L)))) _ (w / 2) :=
    ((((hasDerivAt_id' _).div_const L).cosh.div_const (cosh (w / (2 * L)))).const_sub 1).const_mul (f * tau)
  rw [hder.deriv]
  rw [Real.tanh_eq_sinh_div_cosh]
  field_simp

end AdatomDensityAndFluxAtThe
